import Mathlib

/-!
# Power needed to destroy CHF₃ in a plasma: stirred cell, recycle loop and plug flow

A plasma absorbing power P destroys dilute CHF₃ in a steady, constant standard volume flow Q. Power dP destroys c·dP/β molecules per unit time (c: concentration; β: constant energy per standard volume). Reduced power means P/(βQ). For surviving fraction s, plug flow needs reduced power L = ln(1/s), and one stirred cell needs x = 1/s − 1.

In the tenfold-reduction and bypass theorems, q is s. In the bypass theorem, r is the feed fraction passing around the cell, which then needs reduced power (1−r)(1−q)/(q−r). In the recycle theorem, r is the recycle ratio: a powered plug-flow arc carries (1+r)Q, of which rQ returns unpowered to the inlet. In the fixed-cost theorem, each destroyed molecule costs an additional energy w, r = wc₀/β with inlet concentration c₀, and q is the efficiency 1 − s.
-/

open Real

namespace PowerNeededToDestroyChfIn

/-- Lowering the surviving fraction from q to q/10 changes the reduced power that a stirred cell needs from 1/q − 1 to ten times that value plus 9. -/
theorem stirred_cell_power_for_tenfold_reduction (q : ℝ) (hq : 0 < q) :
    10 / q - 1 = 10 * (1 / q - 1) + 9 := by
  ring

/-- At a fixed surviving fraction, the reduced power (1 + r)·ln(1 + x/(1 + r)) needed by the loop has the derivative ln(1 + x/(1 + r)) − x/(1 + r + x) with respect to the recycle ratio r, for r > 0. -/
theorem loop_power_deriv_wrt_recycle_ratio (x r : ℝ) (hx : 0 < x) (hr : 0 < r) :
    deriv (fun r ↦ (1 + r) * log (1 + x / (1 + r))) r = log (1 + x / (1 + r)) - x / (1 + r + x) := by
  have hder : HasDerivAt (fun r ↦ (1 + r) * log (1 + x / (1 + r))) _ r :=
    ((hasDerivAt_id' _).const_add 1).fun_mul ((((hasDerivAt_const _ x).fun_div ((hasDerivAt_id' _).const_add 1) (by positivity)).const_add 1).log (by positivity))
  rw [hder.deriv]
  field_simp
  ring

/-- At a fixed surviving fraction q, the ratio (1 − r)q/(q − r) of the power a stirred cell needs with bypass to the power it needs without has the derivative 1/q − 1 with respect to the bypass fraction r at r = 0. -/
theorem bypass_power_ratio_deriv_at_zero_bypass (q : ℝ) (hq : 0 < q) (hne : q - 0 ≠ 0) :
    deriv (fun r ↦ (1 - r) * q / (q - r)) 0 = 1 / q - 1 := by
  have hder : HasDerivAt (fun r ↦ (1 - r) * q / (q - r)) _ 0 :=
    (((hasDerivAt_id' _).const_sub 1).mul_const q).fun_div ((hasDerivAt_id' _).const_sub q) (by positivity)
  rw [hder.deriv]
  field_simp
  ring

/-- At a fixed efficiency q, the ratio (x + rq)/(L + rq) of stirred-cell power to plug-flow power has the derivative −(x/L − 1)·q/L with respect to the fixed-cost parameter r at r = 0. Here x/L is the ratio without the fixed cost. -/
theorem penalty_deriv_at_zero_fixed_cost (x L q : ℝ) (hx : 0 < x) (hL : 0 < L) (hq : 0 < q) (hne : L + 0 * q ≠ 0) :
    deriv (fun r ↦ (x + r * q) / (L + r * q)) 0 = (-(x / L - 1)) * q / L := by
  have hder : HasDerivAt (fun r ↦ (x + r * q) / (L + r * q)) _ 0 :=
    (((hasDerivAt_id' _).mul_const q).const_add x).fun_div (((hasDerivAt_id' _).mul_const q).const_add L) (by positivity)
  rw [hder.deriv]
  field_simp
  ring

end PowerNeededToDestroyChfIn
